import Mathlib

/-!
# Hückel model of the open and closed three-centre bond: levels, energies and bond orders

In the Hückel model of a three-centre bond, independent electrons occupy two equivalent end orbitals of energy al and a middle orbital. The end–middle coupling is be < 0 and the end–end coupling is t·be.

For three equivalent orbitals with overlap sv between linked pairs, each eigenvalue x (or y) of the adjacency matrix of the chain (t=0) or triangle (t=1) gives a level (al+be·x)/(1+sv·x).

In the theorems containing t, the basis is orthonormal, the middle orbital has energy al+d·be, Rs=√((t−d)²+8) and us=(t−d)/Rs. The following expressions are taken as given. The two-electron energy is E₂=2·al+be·(d+Rs+t). The four-electron energy, for t(t+d)<1, is E₄=4·al+be·(d+Rs−t). In both cases the middle population is 1−us and each end–middle bond order is 2/Rs. The end–end bond order is (1+us)/2 for two electrons and −(1−us)/2 for four.
-/

open Real

namespace HCkelModelOfTheOpen

/-- For positive x and positive overlap sv, the level (al + be·x)/(1 + sv·x) equals al plus the effective coupling be − al·sv times the factor x/(1 + sv·x). -/
theorem level_with_overlap_in_terms_of_effective_coupling (x al be sv : ℝ) (hx : 0 < x) (hsv : 0 < sv) :
    (al + be * x) / (1 + sv * x) = al + (be - al * sv) * x / (1 + sv * x) := by
  field_simp
  ring

/-- For positive eigenvalues x and y and positive overlap sv, the level factors x/(1 + sv·x) and y/(1 + sv·y) differ by (x − y)/((1 + sv·x)(1 + sv·y)). -/
theorem difference_of_level_factors_with_overlap (x y sv : ℝ) (hx : 0 < x) (hy : 0 < y) (hsv : 0 < sv) :
    x / (1 + sv * x) - y / (1 + sv * y) = (x - y) / ((1 + sv * x) * (1 + sv * y)) := by
  field_simp
  ring

/-- The characteristic polynomial (x − t)(x − d) − 2 of the two even orbitals, whose levels are al + be·x, takes the value 2t(t + d) − 2 at the odd orbital's eigenvalue x = −t. -/
theorem even_block_polynomial_at_odd_eigenvalue (t d : ℝ) (ht : 0 < t) :
    ((-t) - t) * ((-t) - d) - 2 = 2 * t * (t + d) - 2 := by
  ring

/-- The derivative with respect to t, at fixed d, of Rs, the splitting of the two even levels in units of |be|, is us. -/
theorem derivative_of_even_level_splitting (t d Rs us : ℝ) (ht : 0 < t) (hne : Rs ≠ 0) (eRs : Rs = √((t - d) ^ 2 + 8))
    (eus : us = (t - d) / Rs) :
    deriv (fun t ↦ √((t - d) ^ 2 + 8)) t = us := by
  subst eus eRs
  have hder : HasDerivAt (fun t ↦ √((t - d) ^ 2 + 8)) _ t :=
    ((((hasDerivAt_id' _).sub_const d).fun_pow 2).add_const 8).sqrt (by positivity)
  rw [hder.deriv]
  ring

/-- The derivative of (E₂ − 2·al)/be = d + Rs + t with respect to t, at fixed d, is twice the two-electron end–end bond order (1 + us)/2. -/
theorem two_electron_energy_derivative_eq_twice_end_bond_order (t d Rs us : ℝ) (ht : 0 < t) (hne : Rs ≠ 0) (eRs : Rs = √((t - d) ^ 2 + 8))
    (eus : us = (t - d) / Rs) :
    deriv (fun t ↦ d + √((t - d) ^ 2 + 8) + t) t = 2 * ((1 + us) / 2) := by
  subst eus eRs
  have hder : HasDerivAt (fun t ↦ d + √((t - d) ^ 2 + 8) + t) _ t :=
    ((((((hasDerivAt_id' _).sub_const d).fun_pow 2).add_const 8).sqrt (by positivity)).const_add d).fun_add (hasDerivAt_id' _)
  rw [hder.deriv]
  ring

/-- The derivative with respect to t, at fixed d, of d + Rs − t, the expression for (E₄ − 4·al)/be, is twice the four-electron end–end bond order −(1 − us)/2. -/
theorem four_electron_energy_derivative_eq_twice_end_bond_order (t d Rs us : ℝ) (ht : 0 < t) (hne : Rs ≠ 0) (eRs : Rs = √((t - d) ^ 2 + 8))
    (eus : us = (t - d) / Rs) :
    deriv (fun t ↦ d + √((t - d) ^ 2 + 8) - t) t = 2 * ((-(1 - us)) / 2) := by
  subst eus eRs
  have hder : HasDerivAt (fun t ↦ d + √((t - d) ^ 2 + 8) - t) _ t :=
    ((((((hasDerivAt_id' _).sub_const d).fun_pow 2).add_const 8).sqrt (by positivity)).const_add d).fun_sub (hasDerivAt_id' _)
  rw [hder.deriv]
  ring

/-- For two electrons, d times the middle population, four times the end–middle bond order and 2t times the end–end bond order add up to d + Rs + t, which is (E₂ − 2·al)/be. -/
theorem two_electron_energy_from_population_and_bond_orders (t d Rs us : ℝ) (ht : 0 < t) (hne : Rs ≠ 0) (eRs : Rs = √((t - d) ^ 2 + 8))
    (eus : us = (t - d) / Rs) :
    d * (1 - us) + 4 * (2 / Rs) + 2 * t * (1 + us) / 2 = d + Rs + t := by
  subst eus eRs
  grind

/-- For four electrons, d times the middle population, four times the end–middle bond order and 2t times the end–end bond order −(1 − us)/2 add up to d + Rs − t, the expression for (E₄ − 4·al)/be. -/
theorem four_electron_energy_from_population_and_bond_orders (t d Rs us : ℝ) (ht : 0 < t) (hne : Rs ≠ 0) (eRs : Rs = √((t - d) ^ 2 + 8))
    (eus : us = (t - d) / Rs) :
    d * (1 - us) + 4 * (2 / Rs) - 2 * t * (1 - us) / 2 = d + Rs - t := by
  subst eus eRs
  grind

end HCkelModelOfTheOpen
